import Mathlib

/-!
# Morse model of a Si–H stretch: level spacing and sensitivity of the range parameter

A Si–H stretch with reduced mass m and extension x is modelled by the Morse potential D(1 − e^(−ax))² with a dipole moment μ linear in x. Put ω₀ = a√(2D/m) and L = √(2mD)/(ħa). An orbit of action ħj has energy ħω₀(j − j²/(2L)) and angular frequency ω = ω₀(1 − j/L). For levels n and n + k, j = n + (k + 1)/2 is their mean action in units of ħ, and k is their difference in quantum number.

The matrix elements d₁ = |⟨10|μ|9⟩| and d₃ = |⟨11|μ|8⟩| both have j = 10. With X = 3d₃/d₁, physically between 0 and 1, the semiclassical approximation gives a = √(2mωX/(ħj(1 − X))). At fixed m, ω and j, ln a therefore equals ½ ln(X/(1 − X)) plus a constant. These relations are taken as premises.
-/

open Real

namespace MorseModelOfASiH

/-- In units of ħω₀, the Morse energies at actions j + k/2 and j − k/2 differ by exactly k(1 − j/L), which is k times the orbit frequency at the mean action j in units of ω₀. -/
theorem morse_energy_central_difference (j k L : ℝ) (hj : 0 < j) (hk : 0 < k) (hL : 0 < L) :
    j + k / 2 - (j + k / 2) ^ 2 / (2 * L) - (j - k / 2 - (j - k / 2) ^ 2 / (2 * L)) = k * (1 - j / L) := by
  ring

/-- For X > 0 and X ≠ 1, X times the derivative of ½ ln(X/(1 − X)) with respect to X equals 1/(2(1 − X)). For 0 < X < 1 this is the logarithmic sensitivity ∂ln a/∂ln X of the semiclassical expression for a at fixed m, ω and j. -/
theorem range_parameter_log_sensitivity_to_dipole_ratio (X : ℝ) (hX : 0 < X) (hne : 1 - X ≠ 0) (hne1 : 2 * (1 - X) ≠ 0) :
    X * deriv (fun X ↦ log (X / (1 - X))) X / 2 = 1 / (2 * (1 - X)) := by
  have hder : HasDerivAt (fun X ↦ log (X / (1 - X))) _ X :=
    ((hasDerivAt_id' _).fun_div ((hasDerivAt_id' _).const_sub 1) hne).log (by positivity)
  rw [hder.deriv]
  field_simp
  ring

end MorseModelOfASiH
